import Mathlib

/-!
# Shell-averaged and Kanamori interactions of d electrons in Racah parameters

Five real d orbitals share one radial function, and the electron repulsion depends only on distance. The Slater integrals F⁰, F², F⁴ (superscripts are labels) are the energies f0, f2, f4, assumed positive. The Racah parameters ra, rb, rc are defined as A = F⁰ − F⁴/9, B = F²/49 − 5F⁴/441 and C = 5F⁴/63.

The following expressions come from angular integration and are taken as given. The shell averages are U = F⁰ and J = (F² + F⁴)/14. The mean exchange integral between distinct real d orbitals is 5J/7. Within the t₂g orbitals (xy, yz, zx), the Kanamori parameters are the same-orbital repulsion U_K = F⁰ + 4(F² + F⁴)/49, the interorbital repulsion U′ = F⁰ − 2F²/49 − 4F⁴/441 and the exchange J_K = 3F²/49 + 20F⁴/441. The theorems are algebraic conversions between the Slater and Racah forms.
-/

open Real

namespace ShellAveragedAndKanamoriInteractionsOf

/-- The Racah combination A + 7C/5 equals F⁰, the shell-averaged repulsion U. -/
theorem shell_average_u_in_racah_parameters (f0 f4 ra rc : ℝ) (hf0 : 0 < f0) (hf4 : 0 < f4) (era : ra = f0 - f4 / 9)
    (erc : rc = 5 * f4 / 63) :
    ra + 7 * rc / 5 = f0 := by
  subst erc era
  ring

/-- The Racah combination 7B/2 + 7C/5 equals (F² + F⁴)/14, the shell average J. -/
theorem shell_average_j_in_racah_parameters (f2 f4 rb rc : ℝ) (hf2 : 0 < f2) (hf4 : 0 < f4) (erb : rb = f2 / 49 - 5 * f4 / 441)
    (erc : rc = 5 * f4 / 63) :
    7 * rb / 2 + 7 * rc / 5 = (f2 + f4) / 14 := by
  subst erc erb
  ring

/-- The Racah combination A + 4B + 3C equals F⁰ + 4(F² + F⁴)/49, the Slater form of the same-orbital repulsion U_K. -/
theorem same_orbital_repulsion_in_racah_parameters (f0 f2 f4 ra rb rc : ℝ) (hf0 : 0 < f0) (hf2 : 0 < f2) (hf4 : 0 < f4)
    (era : ra = f0 - f4 / 9) (erb : rb = f2 / 49 - 5 * f4 / 441) (erc : rc = 5 * f4 / 63) :
    ra + 4 * rb + 3 * rc = f0 + 4 * (f2 + f4) / 49 := by
  subst erc erb era
  ring

/-- The Racah combination A − 2B + C equals F⁰ − 2F²/49 − 4F⁴/441, the Slater form of the repulsion U′ between distinct t₂g orbitals. -/
theorem t2g_interorbital_repulsion_in_racah_parameters (f0 f2 f4 ra rb rc : ℝ) (hf0 : 0 < f0) (hf2 : 0 < f2) (hf4 : 0 < f4)
    (era : ra = f0 - f4 / 9) (erb : rb = f2 / 49 - 5 * f4 / 441) (erc : rc = 5 * f4 / 63) :
    ra - 2 * rb + rc = f0 - 2 * f2 / 49 - 4 * f4 / 441 := by
  subst erc erb era
  ring

/-- The Racah combination 3B + C equals 3F²/49 + 20F⁴/441, the Slater form of the exchange J_K between distinct t₂g orbitals. -/
theorem t2g_exchange_in_racah_parameters (f2 f4 rb rc : ℝ) (hf2 : 0 < f2) (hf4 : 0 < f4) (erb : rb = f2 / 49 - 5 * f4 / 441)
    (erc : rc = 5 * f4 / 63) :
    3 * rb + rc = 3 * f2 / 49 + 20 * f4 / 441 := by
  subst erc erb
  ring

/-- The t₂g exchange J_K = 3B + C minus the mean exchange between distinct real d orbitals, 5J/7 = 5(F² + F⁴)/98, equals B/2. -/
theorem t2g_exchange_minus_mean_exchange_eq_half_racah_b (f2 f4 rb rc : ℝ) (hf2 : 0 < f2) (hf4 : 0 < f4) (erb : rb = f2 / 49 - 5 * f4 / 441)
    (erc : rc = 5 * f4 / 63) :
    3 * rb + rc - 5 * (f2 + f4) / 98 = rb / 2 := by
  subst erc erb
  ring

end ShellAveragedAndKanamoriInteractionsOf
